import Mathlib

/-!
# Force and mean stress in an oxide film that relaxes during growth

A silicon oxide film grows at constant rate w on a rigid, flat substrate at constant temperature. Each new layer forms with the in-plane, equal-biaxial stress sg (tension positive). At fixed strain, the stress in every layer then decays exponentially with the same relaxation time T. After growth time t, the film force per unit width, which is the stress integrated over the as-deposited thickness, is sg · w · T · (1 − exp(−t/T)). The scaled thickness x is the as-deposited film thickness divided by w · T, which equals t/T. The thickness-averaged stress divided by sg is then (1 − exp(−x))/x.
-/

open Real

namespace ForceAndMeanStressInAn

/-- The time derivative of the film force per unit width equals the supply from new material, sg · w, minus the force itself divided by the relaxation time T. -/
theorem deriv_film_force_eq_supply_sub_relaxation (sg w T t : ℝ) (hsg : 0 < sg) (hw : 0 < w) (hT : 0 < T) (ht : 0 < t) :
    deriv (fun t ↦ sg * w * T * (1 - exp ((-t) / T))) t = sg * w - sg * w * T * (1 - exp ((-t) / T)) / T := by
  have hder : HasDerivAt (fun t ↦ sg * w * T * (1 - exp ((-t) / T))) _ t :=
    (((hasDerivAt_id' _).fun_neg.div_const T).exp.const_sub 1).const_mul (sg * w * T)
  rw [hder.deriv]
  field_simp
  ring

/-- The derivative of the scaled mean stress (1 − exp(−x))/x with respect to the scaled thickness x is ((1 + x) · exp(−x) − 1)/x². -/
theorem deriv_scaled_mean_stress (x : ℝ) (hx : 0 < x) :
    deriv (fun x ↦ (1 - exp (-x)) / x) x = ((1 + x) * exp (-x) - 1) / x ^ 2 := by
  have hder : HasDerivAt (fun x ↦ (1 - exp (-x)) / x) _ x :=
    ((hasDerivAt_id' _).fun_neg.exp.const_sub 1).fun_div (hasDerivAt_id' _) (by positivity)
  rw [hder.deriv]
  ring

end ForceAndMeanStressInAn
